import Mathlib

/-!
# Enhanced ionisation threshold and charge-resonance splitting for one electron between two cores

In atomic units, one electron moves between two point cores of charge q at z = ±r/2; a static axial field F adds Fz to its energy. P is its binding energy to an isolated core. Define x = 2z/r, y = −x and the reduced field ff = Fr²/q; reduced energies are in units of q/r. At the critical distance r = 3q/P the electron is assumed caught in the up-field level, of reduced energy −4 + ff/2, and to escape once this level clears the down-field barrier (y > 1). fy is the reduced field that puts this barrier's top at y; level and top meet at y = 3, fy = 5/4. An isolated core's threshold field is P²/(4q). For H₂⁺, the σg–σu splitting is assumed to have the large-distance form Δ = 4r·exp(−r − 1), for r > 1.
-/

open Real

namespace EnhancedIonisationThresholdAndChargeResonance

/-- Between the midpoint and the up-field core (0 < x < 1), the electron's axial potential energy in units of q/r is −4/(1 − x²) + ff·x/2. -/
theorem reduced_potential_between_cores (r q ff x : ℝ) (hr : 0 < r) (hq : 0 < q) (hff : 0 < ff) (hx : 0 < x)
    (hne : r / 2 - x * r / 2 ≠ 0) (hne1 : 1 - x ^ 2 ≠ 0) :
    ((-q) / (x * r / 2 + r / 2) - q / (r / 2 - x * r / 2) + ff * q / r ^ 2 * x * r / 2) / (q / r) = (-4) / (1 - x ^ 2) + ff * x / 2 := by
  grind

/-- Beyond the down-field core (y > 1), the electron's axial potential energy in units of q/r is −4y/(y² − 1) − ff·y/2. -/
theorem reduced_potential_on_down_field_side (r q ff y : ℝ) (hr : 0 < r) (hq : 0 < q) (hff : 0 < ff) (hy : 0 < y)
    (hne : y * r / 2 - r / 2 ≠ 0) (hne1 : y ^ 2 - 1 ≠ 0) :
    ((-q) / (y * r / 2 - r / 2) - q / (y * r / 2 + r / 2) - ff * q / r ^ 2 * y * r / 2) / (q / r) = (-4) * y / (y ^ 2 - 1) - ff * y / 2 := by
  grind

/-- At the reduced field fy = 8(y² + 1)/(y² − 1)², the reduced down-field potential energy at y minus the up-field level −4 + fy/2 equals 4y²(y − 3)/((y − 1)²(y + 1)). -/
theorem barrier_top_minus_up_field_level_factorised (y fy : ℝ) (hy : 0 < y) (hne : (y ^ 2 - 1) ^ 2 ≠ 0) (hne1 : y ^ 2 - 1 ≠ 0)
    (hne2 : (y - 1) ^ 2 * (y + 1) ≠ 0) (efy : fy = 8 * (y ^ 2 + 1) / (y ^ 2 - 1) ^ 2) :
    (-4) * y / (y ^ 2 - 1) - fy * y / 2 - ((-4) + fy / 2) = 4 * y ^ 2 * (y - 3) / ((y - 1) ^ 2 * (y + 1)) := by
  subst efy
  grind

/-- At the critical distance 3q/P, the reduced threshold field 5/4 corresponds to the field 5P²/(36q). -/
theorem threshold_field_at_critical_distance (q P : ℝ) (hq : 0 < q) (hP : 0 < P) :
    5 / 4 * q / (3 * q / P) ^ 2 = 5 * P ^ 2 / (36 * q) := by
  field_simp
  ring

/-- The molecular threshold field 5P²/(36q) is 5/9 of the isolated core's threshold field P²/(4q). -/
theorem threshold_field_is_five_ninths_of_isolated_core_value (q P : ℝ) (hq : 0 < q) (hP : 0 < P) :
    5 * P ^ 2 / (36 * q) / (P ^ 2 / (4 * q)) = 5 / 9 := by
  field_simp
  ring

/-- For the assumed H₂⁺ splitting Δ = 4r·exp(−r − 1), the derivative of ln Δ with respect to the internuclear distance r is −(1 − 1/r). -/
theorem logarithmic_derivative_of_splitting (r : ℝ) (hr : 0 < r) :
    deriv (fun r ↦ log (4 * r * exp ((-r) - 1))) r = -(1 - 1 / r) := by
  have hder : HasDerivAt (fun r ↦ log (4 * r * exp ((-r) - 1))) _ r :=
    (((hasDerivAt_id' _).const_mul 4).fun_mul ((hasDerivAt_id' _).fun_neg.sub_const 1).exp).log (by positivity)
  rw [hder.deriv]
  field_simp
  ring

end EnhancedIonisationThresholdAndChargeResonance
